import Mathlib

/-!
# Counting symmetry-unique one- and two-electron integrals in benzene, honeycomb flakes and rings

A group of order h permutes n real orbitals, one per site. Burnside's lemma, taken as given, counts classes of symmetric one-electron elements as Σ[χ(g)²+χ(g²)]/(2h) and of two-electron integrals as Σ[χ(g)⁴+2χ(g)²χ(g²)+3χ(g²)²+2χ(g⁴)]/(8h), where χ(g) counts sites fixed by operation g.

Pf and Qf are the one- and two-electron counts without spatial symmetry, M1f and M2f those for hexagonal honeycomb flakes (C₆ᵥ, h=12); G1f is the gain Pf/M1f. M2o and M2e are two-electron counts for odd and even rings (h=2n); dq is 1 if 4 divides n, otherwise 0.

Benzene (side d) has normalised site-centred model orbitals ∝ z·exp(−r²/2w²), with neighbour overlap u=exp(−d²/4w²). l3 is the eigenvalue of the overlap matrix for alternating signs. FE sums overlaps over unordered site pairs, on-site included. Wb counts two-electron classes (pq|rs), each weighted by the product of the overlaps of pq and rs.
-/

open Real

namespace CountingSymmetryUniqueOneAndTwo

/-- With Pf = n(n+1)/2 unordered orbital pairs, the number of two-electron integrals Qf = Pf(Pf+1)/2 equals (n⁴+2n³+3n²+2n)/8. -/
theorem two_electron_count_without_symmetry (n Pf Qf : ℝ) (hn : 0 < n) (ePf : Pf = n * (n + 1) / 2) (eQf : Qf = Pf * (Pf + 1) / 2) :
    Qf = (n ^ 4 + 2 * n ^ 3 + 3 * n ^ 2 + 2 * n) / 8 := by
  subst eQf ePf
  ring

/-- For the identity alone, which fixes all n sites, the two-electron Burnside sum equals Qf, the number of unordered pairs of orbital pairs. -/
theorem trivial_group_burnside_sum_eq_pairs_of_pairs (n Pf Qf : ℝ) (hn : 0 < n) (ePf : Pf = n * (n + 1) / 2) (eQf : Qf = Pf * (Pf + 1) / 2) :
    (n ^ 4 + 2 * n ^ 2 * n + 3 * n ^ 2 + 2 * n) / 8 = Qf := by
  subst eQf ePf
  ring

/-- For a honeycomb flake, the one-electron Burnside sum with n²+n from the identity, n from each of the seven operations of order two and a further 2n/3 from each of the three mirrors through sites equals M1f = n(n+10)/24. -/
theorem flake_one_electron_count (n M1f : ℝ) (hn : 0 < n) (eM1f : M1f = n * (n + 10) / 24) :
    (n ^ 2 + n + 7 * n + 3 * (2 * n / 3)) / 24 = M1f := by
  subst eM1f
  ring

/-- For a honeycomb flake, the two-electron Burnside sum over the identity, four operations of order two fixing no site and three mirrors fixing √(2n/3) sites each equals M2f = (n⁴+2n³+88n²/3+16n)/96. -/
theorem flake_two_electron_count (n M2f : ℝ) (hn : 0 < n)
    (eM2f : M2f = (n ^ 4 + 2 * n ^ 3 + 88 * n ^ 2 / 3 + 16 * n) / 96) :
    (n ^ 4 + 2 * n ^ 2 * n + 3 * n ^ 2 + 2 * n + 4 * (0 ^ 4 + 2 * 0 ^ 2 * n + 3 * n ^ 2 + 2 * n) + 3 * ((√(2 * n / 3)) ^ 4 + 2 * (√(2 * n / 3)) ^ 2 * n + 3 * n ^ 2 + 2 * n)) / 96 = M2f := by
  subst eM2f
  field_simp
  rw [Real.sq_sqrt (by positivity)]
  ring

/-- The one-electron gain from symmetry in a honeycomb flake, G1f = Pf/M1f, equals 12(n+1)/(n+10). -/
theorem flake_one_electron_gain (n M1f Pf G1f : ℝ) (hn : 0 < n) (eM1f : M1f = n * (n + 10) / 24)
    (ePf : Pf = n * (n + 1) / 2) (eG1f : G1f = Pf / M1f) :
    G1f = 12 * (n + 1) / (n + 10) := by
  subst eG1f ePf eM1f
  field_simp
  ring

/-- For an odd ring, the one-electron Burnside sum over the identity and n mirrors fixing one site each equals (n+1)/2. -/
theorem odd_ring_one_electron_count (n : ℝ) (hn : 0 < n) :
    (n ^ 2 + n + n * (1 + n)) / (4 * n) = (n + 1) / 2 := by
  field_simp
  ring

/-- For an even ring, the one-electron Burnside sum over the identity, the half turn, n/2 mirrors fixing two sites and n/2 mirrors fixing none equals n/2+1. -/
theorem even_ring_one_electron_count (n : ℝ) (hn : 0 < n) :
    (n ^ 2 + n + n + n / 2 * (4 + n) + n / 2 * n) / (4 * n) = n / 2 + 1 := by
  field_simp
  ring

/-- For an odd ring, the two-electron Burnside sum over the identity and n mirrors fixing one site each equals M2o = (n+1)²(n+3)/16. -/
theorem odd_ring_two_electron_count (n M2o : ℝ) (hn : 0 < n) (eM2o : M2o = (n + 1) ^ 2 * (n + 3) / 16) :
    (n ^ 4 + 2 * n ^ 2 * n + 3 * n ^ 2 + 2 * n + n * (1 ^ 4 + 2 * 1 ^ 2 * n + 3 * n ^ 2 + 2 * n)) / (16 * n) = M2o := by
  subst eM2o
  field_simp
  ring

/-- For an even ring, the two-electron Burnside sum over the identity, the half turn, both kinds of mirror and two quarter turns weighted by dq equals M2e = (n³+5n²+12n+12+4·dq)/16. It is stated for positive dq, which covers the case dq = 1 where 4 divides n. -/
theorem even_ring_two_electron_count_with_quarter_turns (n dq M2e : ℝ) (hn : 0 < n) (hdq : 0 < dq)
    (eM2e : M2e = (n ^ 3 + 5 * n ^ 2 + 12 * n + 12 + 4 * dq) / 16) :
    (n ^ 4 + 2 * n ^ 2 * n + 3 * n ^ 2 + 2 * n + (1 + n / 2) * (0 ^ 4 + 2 * 0 ^ 2 * n + 3 * n ^ 2 + 2 * n) + n / 2 * (2 ^ 4 + 2 * 2 ^ 2 * n + 3 * n ^ 2 + 2 * n) + dq * 2 * 2 * n) / (16 * n) = M2e := by
  subst eM2e
  field_simp
  ring

/-- For an odd ring, the one-electron gain, Pf divided by the count (n+1)/2, is half the group order 2n. -/
theorem odd_ring_one_electron_gain_is_half_group_order (n Pf : ℝ) (hn : 0 < n) (ePf : Pf = n * (n + 1) / 2) :
    Pf / ((n + 1) / 2) / (2 * n) = 1 / 2 := by
  subst ePf
  field_simp

/-- With on-site, ortho, meta and para overlaps 1, u, u³ and u⁴, the alternating-sign eigenvalue 1 + 2u·cos π + 2u³·cos 2π − u⁴ equals l3 = (1+u)(1−u)³. -/
theorem benzene_alternating_overlap_eigenvalue_factorises (u l3 : ℝ) (hu : 0 < u) (el3 : l3 = (1 + u) * (1 - u) ^ 3) :
    1 + 2 * u * cos π + 2 * u ^ 3 * cos (2 * π) - u ^ 4 = l3 := by
  subst el3
  simp
  ring

/-- With FE = 6+6u+6u³+3u⁴, the overlap-weighted Burnside sum Wb for the two-electron integrals of benzene expands to 4+3u+4u²+4u³+5u⁴+2u⁵+4u⁶+2u⁷+2u⁸. -/
theorem benzene_weighted_two_electron_class_polynomial (u FE Wb : ℝ) (hu : 0 < u) (eFE : FE = 6 + 6 * u + 6 * u ^ 3 + 3 * u ^ 4)
    (eWb : Wb = (FE ^ 2 + (3 * u ^ 4) ^ 2 + 3 * (2 + 2 * u ^ 3 + u ^ 4) ^ 2 + 3 * (2 * u + u ^ 4) ^ 2 + 8 * (6 + 6 * u ^ 2 + 6 * (u ^ 2) ^ 3 + 3 * (u ^ 2) ^ 4)) / 24) :
    Wb = 4 + 3 * u + 4 * u ^ 2 + 4 * u ^ 3 + 5 * u ^ 4 + 2 * u ^ 5 + 4 * u ^ 6 + 2 * u ^ 7 + 2 * u ^ 8 := by
  subst eWb eFE
  ring

end CountingSymmetryUniqueOneAndTwo
